import Mathlib

/-!
# Boundary conditions for substrate oxidation through a thin film

Mobile oxygen species from a plasma diffuse through a film of thickness d and oxidize the substrate below. Their diffusivity in the film is D, and they are lost there by a first-order process of rate constant D/lam², where lam is the decay length. At the substrate they react at the rate k times the local concentration, per unit area. The steady concentration at depth z below the film surface is taken as c(z) = c0 [cosh((d − z)/lam) + (k lam/D) sinh((d − z)/lam)] / [cosh(d/lam) + (k lam/D) sinh(d/lam)], where c0 is the concentration held just inside the surface.

The last theorem places a lossless oxide layer of thickness xo and diffusivity Dox between film and substrate. There c0 is the concentration at the film–oxide boundary, and csub is the concentration at the substrate.
-/

open Real

namespace BoundaryConditionsForSubstrateOxidationThrough

/-- At the film surface, z = 0, the concentration profile c(z) has the value c0. -/
theorem concentration_at_film_surface (d lam D k c0 : ℝ) (hd : 0 < d) (hlam : 0 < lam) (hD : 0 < D) (hk : 0 < k) (hc0 : 0 < c0) :
    c0 * (cosh ((d - 0) / lam) + k * lam / D * sinh ((d - 0) / lam)) / (cosh (d / lam) + k * lam / D * sinh (d / lam)) = c0 := by
  field_simp
  ring

/-- For the concentration profile c(z), the diffusive flux −D c′(d) at the interface with the substrate equals the reaction rate k c(d) per unit area. -/
theorem diffusive_flux_eq_reaction_rate_at_interface (d lam D k c0 : ℝ) (hd : 0 < d) (hlam : 0 < lam) (hD : 0 < D) (hk : 0 < k) (hc0 : 0 < c0) :
    (-D) * deriv (fun z ↦ c0 * (cosh ((d - z) / lam) + k * lam / D * sinh ((d - z) / lam)) / (cosh (d / lam) + k * lam / D * sinh (d / lam))) d = k * (c0 * (cosh ((d - d) / lam) + k * lam / D * sinh ((d - d) / lam)) / (cosh (d / lam) + k * lam / D * sinh (d / lam))) := by
  have hder : HasDerivAt (fun z ↦ c0 * (cosh ((d - z) / lam) + k * lam / D * sinh ((d - z) / lam)) / (cosh (d / lam) + k * lam / D * sinh (d / lam))) _ d :=
    (((((hasDerivAt_id' _).const_sub d).div_const lam).cosh.fun_add ((((hasDerivAt_id' _).const_sub d).div_const lam).sinh.const_mul (k * lam / D))).const_mul c0).div_const (cosh (d / lam) + k * lam / D * sinh (d / lam))
  rw [hder.deriv]
  simp only [Real.sinh_eq, Real.cosh_eq, Real.tanh_eq_sinh_div_cosh]
  field_simp
  ring

/-- If the concentration at the substrate is csub = c0/(1 + k xo/Dox), the diffusive flux through the oxide layer equals the reaction rate k csub per unit area. -/
theorem flux_through_oxide_eq_reaction_rate (k c0 xo Dox csub : ℝ) (hk : 0 < k) (hc0 : 0 < c0) (hxo : 0 < xo) (hDox : 0 < Dox)
    (ecsub : csub = c0 / (1 + k * xo / Dox)) :
    Dox * (c0 - csub) / xo = k * csub := by
  subst ecsub
  field_simp
  ring

end BoundaryConditionsForSubstrateOxidationThrough
